import Mathlib

/-!
# Squared Kerr index and power per ripple period squared in a wide beam

A steady, linearly polarised, uniform wide beam passes through a lossless transparent plate whose refractive index rises linearly with intensity. The index at zero intensity is na, and nb > 0 is the Kerr coefficient, so at intensity eta the index is na + eta·nb. The uniform beam has intensity Is and vacuum wavelength ls; its wavenumber in the plate is k = 2π·na/ls. In the scalar, paraxial description of a weak ripple across the beam, with the squared index taken to first order in intensity, the fastest-growing ripple has the squared transverse wavenumber 2k²·nb·Is/na. This expression is taken as a premise here. The period of the ripple is 2π divided by its transverse wavenumber.
-/

open Real

namespace SquaredKerrIndexAndPowerPer

/-- The derivative of the squared refractive index with respect to intensity, taken at zero intensity, is 2·na·nb. -/
theorem deriv_index_sq_at_zero_intensity (na nb : ℝ) (hna : 0 < na) (hnb : 0 < nb) :
    deriv (fun eta ↦ (na + eta * nb) ^ 2) 0 = 2 * na * nb := by
  have hder : HasDerivAt (fun eta ↦ (na + eta * nb) ^ 2) _ 0 :=
    (((hasDerivAt_id' _).mul_const nb).const_add na).fun_pow 2
  rw [hder.deriv]
  ring

/-- The power of the uniform beam through a square whose side is the period of the fastest-growing ripple equals ls²/(2·na·nb). -/
theorem power_through_square_of_fastest_growing_period (ls na nb Is : ℝ) (hls : 0 < ls) (hna : 0 < na) (hnb : 0 < nb) (hIs : 0 < Is) :
    (2 * π) ^ 2 / (2 * (2 * π * na / ls) ^ 2 * nb * Is / na) * Is = ls ^ 2 / (2 * na * nb) := by
  field_simp

end SquaredKerrIndexAndPowerPer
